import Mathlib

/-!
# Coupling of a filled adsorbate orbital to a metal d band

A filled adsorbate orbital couples to one metal d orbital, which stands for the whole d band and lies higher in energy by D. V > 0 is the coupling: the Hamiltonian matrix element between the orbitals minus their overlap times the mean of the two orbital energies. The overlap is taken to be −a·V, with a > 0. After coupling, the lower level holds two electrons and the upper level 2f, where f is the filling of the d band. The d contribution is the change in the sum of occupied one-electron energies on coupling; positive values mean repulsion. HN is its Hammer–Nørskov form, −2(1 − f)V²/D + 2(1 + f)aV². The symbol y stands for the squared coupling V².
-/

open Real

namespace CouplingOfAFilledAdsorbateOrbital

/-- The d contribution to second order in the coupling V, expanded to first order in a about a = 0, equals the Hammer–Nørskov form HN. -/
theorem d_contribution_first_order_in_a_eq_hammer_norskov (a V D f HN : ℝ) (ha : 0 < a) (hV : 0 < V) (hD : 0 < D) (hf : 0 < f)
    (eHN : HN = (-2) * (1 - f) * V ^ 2 / D + 2 * (1 + f) * a * V ^ 2) :
    (-2) * (1 - f) * V ^ 2 / D * (1 + 0 ^ 2 * D ^ 2 / 4) + 2 * (1 + f) * 0 * V ^ 2 + a * deriv (fun a ↦ (-2) * (1 - f) * V ^ 2 / D * (1 + a ^ 2 * D ^ 2 / 4) + 2 * (1 + f) * a * V ^ 2) 0 = HN := by
  subst eHN
  have hder : HasDerivAt (fun a ↦ (-2) * (1 - f) * V ^ 2 / D * (1 + a ^ 2 * D ^ 2 / 4) + 2 * (1 + f) * a * V ^ 2) _ 0 :=
    ((((((hasDerivAt_id' _).fun_pow 2).mul_const (D ^ 2)).div_const 4).const_add 1).const_mul ((-2) * (1 - f) * V ^ 2 / D)).fun_add (((hasDerivAt_id' _).const_mul (2 * (1 + f))).mul_const (V ^ 2))
  rw [hder.deriv]
  ring

/-- For a full d band, the d contribution 4ay/(1 − a²y) has the derivative 4a/(1 − a²y)² with respect to the squared coupling y at fixed a. -/
theorem deriv_full_band_d_contribution_wrt_squared_coupling (a y : ℝ) (ha : 0 < a) (hy : 0 < y) (hne : 1 - a ^ 2 * y ≠ 0)
    (hne1 : (1 - a ^ 2 * y) ^ 2 ≠ 0) :
    deriv (fun y ↦ 4 * a * y / (1 - a ^ 2 * y)) y = 4 * a / (1 - a ^ 2 * y) ^ 2 := by
  have hder : HasDerivAt (fun y ↦ 4 * a * y / (1 - a ^ 2 * y)) _ y :=
    ((hasDerivAt_id' _).const_mul (4 * a)).fun_div (((hasDerivAt_id' _).const_mul (a ^ 2)).const_sub 1) hne
  rw [hder.deriv]
  ring

end CouplingOfAFilledAdsorbateOrbital
